import Mathlib

/-!
# Deposition rate and ionised flux fraction in HiPIMS

In steady-state high-power impulse magnetron sputtering (HiPIMS), each sputtered metal atom is ionised with probability a, and each ion returns to the target with probability b or escapes with probability w = 1−b. The remaining atoms and escaping ions reach the substrate and stick with equal probability. The forward fraction R = 1−ab is the deposition rate relative to that without ionisation, at fixed sputtered flux. The ionised flux fraction is F = a(1−b)/(1−ab); f denotes a prescribed value of F.

In a layer model, a = 1−exp(−Lam) and b = 1−exp(−chi). Here Lam is the ionisation frequency times the layer thickness divided by the atom speed. The ions' normal kinetic energies are exponentially distributed, and chi is the height of the potential-energy barrier that turns ions back divided by the mean of these energies. Denominators are assumed nonzero.
-/

open Real

namespace DepositionRateAndIonisedFluxFraction

/-- The fraction 1−a leaving as atoms and the fraction a(1−b) leaving as ions add up to the forward fraction 1−ab. -/
theorem atoms_plus_escaping_ions_eq_forward_fraction (a b : ℝ) (ha : 0 < a) (hb : 0 < b) :
    1 - a + a * (1 - b) = 1 - a * b := by
  ring

/-- At fixed b, the derivative of the ionised flux fraction F with respect to a is (1−b)/R². -/
theorem deriv_ionised_fraction_wrt_ionisation_probability (a b : ℝ) (ha : 0 < a) (hb : 0 < b) (hne : 1 - a * b ≠ 0) (hne1 : (1 - a * b) ^ 2 ≠ 0) :
    deriv (fun a ↦ a * (1 - b) / (1 - a * b)) a = (1 - b) / (1 - a * b) ^ 2 := by
  have hder : HasDerivAt (fun a ↦ a * (1 - b) / (1 - a * b)) _ a :=
    ((hasDerivAt_id' _).mul_const (1 - b)).fun_div (((hasDerivAt_id' _).mul_const b).const_sub 1) hne
  rw [hder.deriv]
  ring

/-- At fixed a, the derivative of the ionised flux fraction F with respect to b is −a(1−a)/R². -/
theorem deriv_ionised_fraction_wrt_return_probability (a b : ℝ) (ha : 0 < a) (hb : 0 < b) (hne : 1 - a * b ≠ 0) (hne1 : (1 - a * b) ^ 2 ≠ 0) :
    deriv (fun b ↦ a * (1 - b) / (1 - a * b)) b = (-a) * (1 - a) / (1 - a * b) ^ 2 := by
  have hder : HasDerivAt (fun b ↦ a * (1 - b) / (1 - a * b)) _ b :=
    (((hasDerivAt_id' _).const_sub 1).const_mul a).fun_div (((hasDerivAt_id' _).const_mul a).const_sub 1) hne
  rw [hder.deriv]
  ring

/-- Substituting a = f/(1−b+bf) into the ionised flux fraction gives F = f. -/
theorem ionisation_probability_for_prescribed_ionised_fraction (b f : ℝ) (hb : 0 < b) (hf : 0 < f) (hne : 1 - f / (1 - b + b * f) * b ≠ 0)
    (hne1 : 1 - b + b * f ≠ 0) :
    f / (1 - b + b * f) * (1 - b) / (1 - f / (1 - b + b * f) * b) = f := by
  grind

/-- At a = f/(1−b+bf), the forward fraction is R = 1/(1+βf), where β = b/(1−b) is the number of ions returned for each ion that escapes. -/
theorem forward_fraction_at_prescribed_ionised_fraction (b f : ℝ) (hb : 0 < b) (hf : 0 < f) (hne : 1 - b + b * f ≠ 0)
    (hne1 : 1 + b / (1 - b) * f ≠ 0) (hne2 : 1 - b ≠ 0) :
    1 - f / (1 - b + b * f) * b = 1 / (1 + b / (1 - b) * f) := by
  grind

/-- In the layer model, the ratio a(1−b)/(1−a) of escaping ions to atoms equals (exp(Lam)−1)·exp(−chi). -/
theorem ion_to_atom_ratio_in_layer_model (Lam chi : ℝ) (hLam : 0 < Lam) (hchi : 0 < chi) (hne : 1 - (1 - exp (-Lam)) ≠ 0) :
    (1 - exp (-Lam)) * (1 - (1 - exp (-chi))) / (1 - (1 - exp (-Lam))) = (exp Lam - 1) * exp (-chi) := by
  simp only [Real.exp_add, Real.exp_sub, Real.exp_neg]
  field_simp
  ring

/-- The forward fraction 1−ab can be written as (1−b)(1+β(1−a)), with β = b/(1−b). -/
theorem forward_fraction_factored_by_escape_probability (a b : ℝ) (ha : 0 < a) (hb : 0 < b) (hne : 1 - b ≠ 0) :
    (1 - b) * (1 + b / (1 - b) * (1 - a)) = 1 - a * b := by
  field_simp
  ring

/-- The forward fraction 1−ab can be written as (1−a)(1+γ(1−b)), with γ = a/(1−a). -/
theorem forward_fraction_factored_by_neutral_fraction (a b : ℝ) (ha : 0 < a) (hb : 0 < b) (hne : 1 - a ≠ 0) :
    (1 - a) * (1 + a / (1 - a) * (1 - b)) = 1 - a * b := by
  field_simp
  ring

/-- The share 1−F of atoms in the forward flux equals (1−a)/R. -/
theorem neutral_share_of_forward_flux (a b : ℝ) (ha : 0 < a) (hb : 0 < b) (hne : 1 - a * b ≠ 0) :
    1 - a * (1 - b) / (1 - a * b) = (1 - a) / (1 - a * b) := by
  field_simp
  ring

/-- At fixed b, the derivative of the ionised flux fraction F with respect to a equals 1−b at a = 0. -/
theorem ionised_fraction_slope_at_zero_ionisation (b : ℝ) (hb : 0 < b) (hne : 1 - 0 * b ≠ 0) :
    deriv (fun a ↦ a * (1 - b) / (1 - a * b)) 0 = 1 - b := by
  have hder : HasDerivAt (fun a ↦ a * (1 - b) / (1 - a * b)) _ 0 :=
    ((hasDerivAt_id' _).mul_const (1 - b)).fun_div (((hasDerivAt_id' _).mul_const b).const_sub 1) (by positivity)
  rw [hder.deriv]
  ring

/-- At fixed a, the derivative of the ionised flux fraction F with respect to b equals −a(1−a) at b = 0. -/
theorem ionised_fraction_slope_at_zero_return (a : ℝ) (ha : 0 < a) (hne : 1 - a * 0 ≠ 0) :
    deriv (fun b ↦ a * (1 - b) / (1 - a * b)) 0 = (-a) * (1 - a) := by
  have hder : HasDerivAt (fun b ↦ a * (1 - b) / (1 - a * b)) _ 0 :=
    (((hasDerivAt_id' _).const_sub 1).const_mul a).fun_div (((hasDerivAt_id' _).const_mul a).const_sub 1) (by positivity)
  rw [hder.deriv]
  ring

/-- At fixed a, the derivative of the ionised flux fraction F with respect to the escape probability w equals a/(1−a) at w = 0, where every ion returns. -/
theorem ionised_fraction_slope_at_zero_escape (a : ℝ) (ha : 0 < a) (hne : 1 - a * (1 - 0) ≠ 0) (hne1 : 1 - a ≠ 0) :
    deriv (fun w ↦ a * w / (1 - a * (1 - w))) 0 = a / (1 - a) := by
  have hder : HasDerivAt (fun w ↦ a * w / (1 - a * (1 - w))) _ 0 :=
    ((hasDerivAt_id' _).const_mul a).fun_div ((((hasDerivAt_id' _).const_sub 1).const_mul a).const_sub 1) (by positivity)
  rw [hder.deriv]
  field_simp
  ring

end DepositionRateAndIonisedFluxFraction
